import Mathlib

/-!
# Elastic modulus and thermal expansion of a thin film from the bending of two strips

The same thin metal film is deposited on two strips with different thermal expansion. On cooling, the film stress changes linearly and bends the strips. Film and strips are linearly elastic and isotropic in the plane, with constant moduli and expansion coefficients. The film adheres without slip and is much thinner than the strips, which carry no external load.

The linear expansion coefficients are a1 and a2 for the strips and ax for the film; Mx is the film's biaxial modulus. The increase of film stress per kelvin of cooling is s1 on the first strip and s2 on the second, also written Mx (ax − a1) and Mx (ax − a2).

For a single strip, Ms is the biaxial modulus, hs the strip thickness, hfs the film thickness, sig the tensile film stress, emid the elastic strain at the strip's mid-plane, and kst the curvature, positive when the film side is concave.
-/

open Real

namespace ElasticModulusAndThermalExpansionOf

/-- The difference between the film's stress slopes on the two strips, divided by a2 − a1, equals the biaxial modulus of the film. -/
theorem film_modulus_from_stress_slopes (a1 a2 Mx ax : ℝ) (ha1 : 0 < a1) (ha2 : 0 < a2) (hMx : 0 < Mx) (hax : 0 < ax)
    (hne : a2 - a1 ≠ 0) :
    (Mx * (ax - a1) - Mx * (ax - a2)) / (a2 - a1) = Mx := by
  field_simp
  ring

/-- The expansion coefficient of the film equals (s1 a2 − s2 a1)/(s1 − s2), where the stress slopes are s1 = Mx (ax − a1) and s2 = Mx (ax − a2). -/
theorem film_expansion_from_stress_slopes (a1 a2 Mx ax : ℝ) (ha1 : 0 < a1) (ha2 : 0 < a2) (hMx : 0 < Mx) (hax : 0 < ax)
    (hne : Mx * (ax - a1) - Mx * (ax - a2) ≠ 0) :
    (Mx * (ax - a1) * a2 - Mx * (ax - a2) * a1) / (Mx * (ax - a1) - Mx * (ax - a2)) = ax := by
  grind

/-- The partial derivative of the film's expansion coefficient, (s1 a2 − s2 a1)/(s1 − s2), with respect to the stress slope s1 is −(a2 − a1) s2/(s1 − s2)². -/
theorem deriv_film_expansion_wrt_first_slope (s1 s2 a1 a2 : ℝ) (hs1 : 0 < s1) (hs2 : 0 < s2) (ha1 : 0 < a1) (ha2 : 0 < a2)
    (hne : s1 - s2 ≠ 0) (hne1 : (s1 - s2) ^ 2 ≠ 0) :
    deriv (fun s1 ↦ (s1 * a2 - s2 * a1) / (s1 - s2)) s1 = (-(a2 - a1)) * s2 / (s1 - s2) ^ 2 := by
  have hder : HasDerivAt (fun s1 ↦ (s1 * a2 - s2 * a1) / (s1 - s2)) _ s1 :=
    (((hasDerivAt_id' _).mul_const a2).sub_const (s2 * a1)).fun_div ((hasDerivAt_id' _).sub_const s2) hne
  rw [hder.deriv]
  ring

/-- The partial derivative of the film's expansion coefficient, (s1 a2 − s2 a1)/(s1 − s2), with respect to the stress slope s2 is (a2 − a1) s1/(s1 − s2)². -/
theorem deriv_film_expansion_wrt_second_slope (s1 s2 a1 a2 : ℝ) (hs1 : 0 < s1) (hs2 : 0 < s2) (ha1 : 0 < a1) (ha2 : 0 < a2)
    (hne : s1 - s2 ≠ 0) (hne1 : (s1 - s2) ^ 2 ≠ 0) :
    deriv (fun s2 ↦ (s1 * a2 - s2 * a1) / (s1 - s2)) s2 = (a2 - a1) * s1 / (s1 - s2) ^ 2 := by
  have hder : HasDerivAt (fun s2 ↦ (s1 * a2 - s2 * a1) / (s1 - s2)) _ s2 :=
    (((hasDerivAt_id' _).mul_const a1).const_sub (s1 * a2)).fun_div ((hasDerivAt_id' _).const_sub s1) hne
  rw [hder.deriv]
  ring

/-- With the mid-plane strain −sig hfs/(Ms hs) and the Stoney curvature 6 sig hfs/(Ms hs²), the elastic strain of the strip at its interface with the film is −4 sig hfs/(Ms hs). -/
theorem strip_strain_at_film_interface (Ms hs hfs sig emid kst : ℝ) (hMs : 0 < Ms) (hhs : 0 < hs) (hhfs : 0 < hfs)
    (hsig : 0 < sig) (eemid : emid = (-sig) * hfs / (Ms * hs))
    (ekst : kst = 6 * sig * hfs / (Ms * hs ^ 2)) :
    emid - kst * hs / 2 = (-4) * sig * hfs / (Ms * hs) := by
  subst ekst eemid
  field_simp
  ring

end ElasticModulusAndThermalExpansionOf
